import Mathlib

/-!
# Quartic oscillator with a harmonic trial: trial free energy and fluctuation of the perturbation

The oscillator H = p²/2m + mω₀²x²/2 + λx⁴, with λ > 0, is in thermal equilibrium at β = 1/kT. It is compared with a harmonic trial H_W of frequency W, whose thermal averages are written ⟨…⟩. In units ħ = m = 1, the trial's free energy is F_W = ln(2 sinh(βW/2))/β and its mean square displacement is s = ⟨x²⟩ = 1/(2W tanh(βW/2)). The perturbation V = H − H_W = m(ω₀² − W²)x²/2 + λx⁴ has mean ⟨V⟩ = m(ω₀² − W²)s/2 + 3λs². Minimising the Bogoliubov bound F_W + ⟨V⟩ gives the self-consistency condition m(ω₀² − W²) = −12λs. These expressions are taken as premises.

In the theorems, w is W, b is β, L is λ, sv is s, and x is the displacement. The factor (-12) * L * sv is m(ω₀² − W²) at self-consistency.
-/

open Real

namespace QuarticOscillatorWithAHarmonicTrial

/-- In units ħ = m = 1, for positive W and β, the derivative of the trial free energy ln(2 sinh(βW/2))/β with respect to W at fixed β is W/(2W tanh(βW/2)), that is, W times the mean square displacement s. -/
theorem trial_free_energy_deriv_eq_frequency_mul_mean_square_displacement (w b : ℝ) (hw : 0 < w) (hb : 0 < b) :
    deriv (fun w ↦ log (2 * sinh (b * w / 2)) / b) w = w / (2 * w * tanh (b * w / 2)) := by
  have hder : HasDerivAt (fun w ↦ log (2 * sinh (b * w / 2)) / b) _ w :=
    (((((hasDerivAt_id' _).const_mul b).div_const 2).sinh.const_mul 2).log (by positivity)).div_const b
  rw [hder.deriv]
  rw [Real.tanh_eq_sinh_div_cosh]
  field_simp

/-- With m(ω₀² − W²) replaced by −12λs in both V and ⟨V⟩, the difference V − ⟨V⟩ equals λ(x⁴ − 6sx² + 3s²). -/
theorem perturbation_minus_mean_at_self_consistency (L sv x : ℝ) (hL : 0 < L) (hsv : 0 < sv) :
    (-12) * L * sv * x ^ 2 / 2 + L * x ^ 4 - ((-12) * L * sv * sv / 2 + 3 * L * sv ^ 2) = L * (x ^ 4 - 6 * sv * x ^ 2 + 3 * sv ^ 2) := by
  ring

end QuarticOscillatorWithAHarmonicTrial
